import Mathlib

/-!
# Retention times of a DRAM cell with two bistable defects

A DRAM cell leaks charge through a background path and two defects, each in a weak (0) or strong (1) leakage configuration. The currents add and are constant at fixed configuration. i0 is the total current in configuration 00; d1 and d2 are the increments when defect 1 or defect 2 is in state 1. The cell fails after losing the critical charge Qs, so its retention time at fixed configuration is Qs divided by the total current.

When leakage is instead counted as discrete Poisson events, nu is one source's event rate, t the time, and z the variable of the count's generating function exp(−nu·t·(1 − z)).

Two variations change one premise each: configuration 11 has critical charge Qs·(1 + ep), or defect 1 switches from 0 to 1 at time tau after writing. All variables are positive reals.
-/

open Real

namespace RetentionTimesOfADramCell

/-- The product of the leakage currents in configurations 10 and 01 exceeds the product of those in 00 and 11 by d1·d2. -/
theorem current_cross_products_differ_by_increment_product (i0 d1 d2 : ℝ) (hi0 : 0 < i0) (hd1 : 0 < d1) (hd2 : 0 < d2) :
    (i0 + d1) * (i0 + d2) - i0 * (i0 + d1 + d2) = d1 * d2 := by
  ring

/-- The retention times of configurations 00 and 11, minus those of 10 and 01, equal Qs·d1·d2·(2·i0 + d1 + d2) divided by the product of the four leakage currents. -/
theorem retention_time_alternating_sum (i0 d1 d2 Qs : ℝ) (hi0 : 0 < i0) (hd1 : 0 < d1) (hd2 : 0 < d2) (hQs : 0 < Qs) :
    Qs / i0 + Qs / (i0 + d1 + d2) - Qs / (i0 + d1) - Qs / (i0 + d2) = Qs * d1 * d2 * (2 * i0 + d1 + d2) / (i0 * (i0 + d1) * (i0 + d2) * (i0 + d1 + d2)) := by
  field_simp
  ring

/-- The time derivative of the generating function exp(−nu·t·(1 − z)) of a Poisson source is −nu·(1 − z) times the function itself. -/
theorem poisson_generating_function_time_derivative (t nu z : ℝ) (ht : 0 < t) (hnu : 0 < nu) (hz : 0 < z) :
    deriv (fun t ↦ exp ((-nu) * t * (1 - z))) t = (-nu) * (1 - z) * exp ((-nu) * t * (1 - z)) := by
  have hder : HasDerivAt (fun t ↦ exp ((-nu) * t * (1 - z))) _ t :=
    (((hasDerivAt_id' _).const_mul (-nu)).mul_const (1 - z)).exp
  rw [hder.deriv]
  ring

/-- If configuration 11 alone has critical charge Qs·(1 + ep), the reciprocal retention times of 00 and 11, minus those of 10 and 01, equal −ep·(i0 + d1 + d2)/((1 + ep)·Qs). -/
theorem reciprocal_time_residual_of_unequal_critical_charge (i0 d1 d2 Qs ep : ℝ) (hi0 : 0 < i0) (hd1 : 0 < d1) (hd2 : 0 < d2) (hQs : 0 < Qs)
    (hep : 0 < ep) :
    i0 / Qs + (i0 + d1 + d2) / (Qs * (1 + ep)) - (i0 + d1) / Qs - (i0 + d2) / Qs = (-ep) * (i0 + d1 + d2) / ((1 + ep) * Qs) := by
  field_simp
  ring

/-- The time t = (Qs + d1·tau)/(i0 + d1) satisfies i0·tau + (i0 + d1)·(t − tau) = Qs, the charge balance for a switch from configuration 00 to 10 at time tau. -/
theorem switched_retention_time_satisfies_charge_balance (i0 d1 Qs tau : ℝ) (hi0 : 0 < i0) (hd1 : 0 < d1) (hQs : 0 < Qs) (htau : 0 < tau) :
    i0 * tau + (i0 + d1) * ((Qs + d1 * tau) / (i0 + d1) - tau) = Qs := by
  field_simp
  ring

/-- At tau = Qs/i0, the retention time (Qs + d1·tau)/(i0 + d1) for a switch from 00 to 10 equals Qs/i0, the retention time of configuration 00. -/
theorem switch_at_failure_time_gives_unswitched_retention_time (i0 d1 Qs : ℝ) (hi0 : 0 < i0) (hd1 : 0 < d1) (hQs : 0 < Qs) :
    (Qs + d1 * (Qs / i0)) / (i0 + d1) = Qs / i0 := by
  field_simp

end RetentionTimesOfADramCell
